import Mathlib

/-!
# Loss tangent ratio of a dielectric film with lossless slit pores

A porous dielectric film lies between plates. Its skeleton has real relative permittivity x > 0 and a small loss tangent tan δ_m. Lossless pores of permittivity 1 fill the volume fraction q > 0. The field is quasi-static and the response is local, isotropic and linear.

To leading order in the loss, the film's loss tangent divided by the skeleton's equals the skeleton's share of the field energy, s = tan δ_eff/tan δ_m = (x/k_eff)·dk_eff/dx. Here k_eff is the film's effective permittivity, and the derivative is taken with respect to x at fixed q. Slits parallel to the field give k_eff = (1 − q)x + q. Slits across the whole film, normal to the field, give 1/k_eff = (1 − q)/x + q. The theorems take these formulas as given and evaluate the expression for s in each geometry, assuming nonzero denominators.
-/

open Real

namespace LossTangentRatioOfADielectric

/-- For slits parallel to the field, with k_eff = (1 − q)x + q, the expression s = (x/k_eff)·dk_eff/dx equals (1 − q)x/((1 − q)x + q). -/
theorem skeleton_energy_share_for_slits_parallel_to_field (x q : ℝ) (hx : 0 < x) (hq : 0 < q) (hne : (1 - q) * x + q ≠ 0) :
    x * deriv (fun x ↦ (1 - q) * x + q) x / ((1 - q) * x + q) = (1 - q) * x / ((1 - q) * x + q) := by
  have hder : HasDerivAt (fun x ↦ (1 - q) * x + q) _ x :=
    ((hasDerivAt_id' _).const_mul (1 - q)).add_const q
  rw [hder.deriv]
  ring

/-- For slits normal to the field, with 1/k_eff = (1 − q)/x + q, the expression s = (x/k_eff)·dk_eff/dx equals (1 − q)/(1 − q + qx). -/
theorem skeleton_energy_share_for_slits_normal_to_field (x q : ℝ) (hx : 0 < x) (hq : 0 < q) (hne : (1 - q) / x + q ≠ 0)
    (hne1 : 1 - q + q * x ≠ 0) :
    x * deriv (fun x ↦ 1 / ((1 - q) / x + q)) x * ((1 - q) / x + q) = (1 - q) / (1 - q + q * x) := by
  have hder : HasDerivAt (fun x ↦ 1 / ((1 - q) / x + q)) _ x :=
    (hasDerivAt_const _ 1).fun_div (((hasDerivAt_const _ (1 - q)).fun_div (hasDerivAt_id' _) (by positivity)).add_const q) hne
  rw [hder.deriv]
  field_simp
  ring

end LossTangentRatioOfADielectric
